import Mathlib

/-!
# Azo coupling and the dissolution rate of a diazonaphthoquinone–novolac resist

A diazonaphthoquinone–novolac film dissolves in aqueous base. Ahead of its surface lies a base-penetrated layer of constant thickness d1, in which the diazonaphthoquinone couples to the novolac with the first-order rate constant k1. When the surface recedes steadily at the rate r1, a resist element couples for the time d1/r1 before the surface reaches it, so the coupled fraction there is x = 1 − exp(−u), with u = k1·d1/r1. The dissolution rate is taken as R₀·exp(−b·x), where R₀ is the constant rate without coupling and b > 0 is the natural logarithm of the ratio of the uncoupled to the fully coupled rate. Equating this rate to r1 gives the steady-state condition k1·d1/R₀ = g(u), with g(u) = u·exp(−b·(1 − exp(−u))).
-/

open Real

namespace AzoCouplingAndTheDissolutionRate

/-- For positive b and u, the derivative of ln g(u) = ln u − b·(1 − exp(−u)) with respect to u is (1 − b·u·exp(−u))/u. -/
theorem deriv_log_steady_state_function (b u : ℝ) (hb : 0 < b) (hu : 0 < u) :
    deriv (fun u ↦ log u - b * (1 - exp (-u))) u = (1 - b * u * exp (-u)) / u := by
  have hder : HasDerivAt (fun u ↦ log u - b * (1 - exp (-u))) _ u :=
    ((hasDerivAt_id' _).log (by positivity)).fun_sub (((hasDerivAt_id' _).fun_neg.exp.const_sub 1).const_mul b)
  rw [hder.deriv]
  field_simp

/-- Let the recession rate r1 set the coupling time d1/r1. The derivative of the logarithm of the resulting dissolution rate R₀·exp(−b·x) with respect to r1, multiplied by r1, equals b·u·exp(−u) with u = k1·d1/r1. -/
theorem log_sensitivity_of_dissolution_rate_to_recession_rate (b k1 d1 r1 : ℝ) (hb : 0 < b) (hk1 : 0 < k1) (hd1 : 0 < d1) (hr1 : 0 < r1) :
    r1 * deriv (fun r1 ↦ (-b) * (1 - exp ((-k1) * d1 / r1))) r1 = b * (k1 * d1 / r1) * exp ((-k1) * d1 / r1) := by
  have hder : HasDerivAt (fun r1 ↦ (-b) * (1 - exp ((-k1) * d1 / r1))) _ r1 :=
    (((hasDerivAt_const _ ((-k1) * d1)).fun_div (hasDerivAt_id' _) (by positivity)).exp.const_sub 1).const_mul (-b)
  rw [hder.deriv]
  field_simp
  ring

end AzoCouplingAndTheDissolutionRate
